import Mathlib

/-!
# Temperature ripple on a patterned wafer: radiative loss and the slab profile

A lamp-heated wafer of thickness h and constant conductivity κ carries a pattern of period Λ. Both faces are grey, with emissivity em, and radiate to black surroundings at temperature Ts; there is no gas cooling. sg is the Stefan–Boltzmann constant, Tm the working temperature and w the deviation from it. Linearizing the radiative loss gives the coefficient H = 8·em·sg·Tm³. One face's emissivity may carry a modulation de·cos(k·x), with x the lateral position and k = 2π/Λ.

For a slab of finite thickness, z is the distance from the back face divided by h; the flux modulation enters at the front face, z = 1. Each face has loss coefficient H/2, u = k·h, and b = H·h/(2κ) is the Biot number. The steady ripple's depth profile is proportional to g(z) = cosh(u·z) + (b/u)·sinh(u·z).
-/

open Real

namespace TemperatureRippleOnAPatternedWafer

/-- The radiative loss per unit area from both faces, 2·em·sg·((Tm + w)⁴ − Ts⁴), has derivative 8·em·sg·Tm³ with respect to the temperature deviation w at w = 0. This is the coefficient H. -/
theorem radiative_loss_derivative_at_working_temperature (em sg Tm Ts : ℝ) (hem : 0 < em) (hsg : 0 < sg) (hTm : 0 < Tm) (hTs : 0 < Ts) :
    deriv (fun w ↦ 2 * em * sg * ((Tm + w) ^ 4 - Ts ^ 4)) 0 = 8 * em * sg * Tm ^ 3 := by
  have hder : HasDerivAt (fun w ↦ 2 * em * sg * ((Tm + w) ^ 4 - Ts ^ 4)) _ 0 :=
    ((((hasDerivAt_id' _).const_add Tm).fun_pow 4).sub_const (Ts ^ 4)).const_mul (2 * em * sg)
  rw [hder.deriv]
  ring

/-- At uniform temperature Tm, with one face's emissivity modulated by de·cos(k·x), the net radiative gain per unit area from the surroundings is −(2·em + de·cos(k·x))·sg·(Tm⁴ − Ts⁴). Its derivative with respect to the modulation amplitude de is −sg·(Tm⁴ − Ts⁴)·cos(k·x). -/
theorem radiative_gain_derivative_in_emissivity_modulation (x k em de sg Tm Ts : ℝ) (hx : 0 < x) (hk : 0 < k) (hem : 0 < em) (hde : 0 < de)
    (hsg : 0 < sg) (hTm : 0 < Tm) (hTs : 0 < Ts) :
    deriv (fun de ↦ (-(2 * em + de * cos (k * x))) * sg * (Tm ^ 4 - Ts ^ 4)) de = (-sg) * (Tm ^ 4 - Ts ^ 4) * cos (k * x) := by
  have hder : HasDerivAt (fun de ↦ (-(2 * em + de * cos (k * x))) * sg * (Tm ^ 4 - Ts ^ 4)) _ de :=
    ((((hasDerivAt_id' _).mul_const (cos (k * x))).const_add (2 * em)).fun_neg.mul_const sg).mul_const (Tm ^ 4 - Ts ^ 4)
  rw [hder.deriv]
  ring

/-- For the depth profile g(z) = cosh(u·z) + (b/u)·sinh(u·z), the sum of the dimensionless conduction and radiation terms at the front face, g′(1) + b·g(1), equals (u + b²/u)·sinh u + 2·b·cosh u. -/
theorem slab_profile_front_face_conduction_plus_radiation (u b : ℝ) (hu : 0 < u) (hb : 0 < b) :
    deriv (fun z ↦ cosh (u * z) + b / u * sinh (u * z)) 1 + b * (cosh (u * 1) + b / u * sinh (u * 1)) = (u + b ^ 2 / u) * sinh u + 2 * b * cosh u := by
  have hder : HasDerivAt (fun z ↦ cosh (u * z) + b / u * sinh (u * z)) _ 1 :=
    ((hasDerivAt_id' _).const_mul u).cosh.fun_add (((hasDerivAt_id' _).const_mul u).sinh.const_mul (b / u))
  rw [hder.deriv]
  field_simp
  ring

end TemperatureRippleOnAPatternedWafer
